import Mathlib

/-!
# Spheroidal coordinate identities for H₂⁺

The electron of H₂⁺ is at distances r_a and r_b from two nuclei separated by R. Its spheroidal coordinates are xi = (r_a + r_b)/R and eta = (r_a − r_b)/R, both taken positive here, and the volume element carries the weight xi² − eta².

Let r be the electron's position from the midpoint of the nuclei, and let ∇ act on r at fixed R. Two formulas for a function g(xi, eta) are taken as premises:

(xi² − eta²)|∇g|² = (4/R²)·[(xi² − 1)(∂g/∂xi)² + (1 − eta²)(∂g/∂eta)²]

(xi² − eta²) r·∇g = xi(xi² − 1) ∂g/∂xi + eta(1 − eta²) ∂g/∂eta

The first two theorems concern g = xi·eta, with its derivatives ∂g/∂xi = eta and ∂g/∂eta = xi already inserted.
-/

open Real

namespace SpheroidalCoordinateIdentitiesForH

/-- For g = xi·eta, the square bracket in the formula for |∇g|² equals the volume weight xi² − eta². -/
theorem gradient_bracket_of_xi_mul_eta (xi eta : ℝ) (hxi : 0 < xi) (heta : 0 < eta) :
    (xi ^ 2 - 1) * eta ^ 2 + (1 - eta ^ 2) * xi ^ 2 = xi ^ 2 - eta ^ 2 := by
  ring

/-- For g = xi·eta, the right-hand side of the formula for r·∇g equals the volume weight xi² − eta² times g itself. -/
theorem weighted_radial_derivative_of_xi_mul_eta (xi eta : ℝ) (hxi : 0 < xi) (heta : 0 < eta) :
    xi * (xi ^ 2 - 1) * eta + eta * (1 - eta ^ 2) * xi = (xi ^ 2 - eta ^ 2) * xi * eta := by
  ring

/-- The sum R/r_a + R/r_b, written in spheroidal coordinates and multiplied by the volume weight xi² − eta², equals 4·xi when xi and eta differ. -/
theorem weighted_inverse_distance_sum (xi eta : ℝ) (hxi : 0 < xi) (heta : 0 < eta) (hne : xi - eta ≠ 0) :
    (2 / (xi + eta) + 2 / (xi - eta)) * (xi ^ 2 - eta ^ 2) = 4 * xi := by
  field_simp
  ring

end SpheroidalCoordinateIdentitiesForH
